import Mathlib

/-!
# Image-field damping of a Si–H stretch on doped silicon

A Si–H bond stands upright on doped silicon, and its stretching point dipole is damped by its own image field. Retardation is neglected. The substrate has a constant real background dielectric constant E8 plus free electrons with a constant scattering rate. The image of a charge Q is −bQ; without free electrons, b = (E8 − 1)/(E8 + 1).

S1 is the squared ratio of the surface-plasmon frequency to the Si–H stretch frequency ω₀ without image field. H1 and H2 are two values of the electron scattering rate divided by ω₀. MU is the mass ratio D/H, with force constant and effective charge unchanged.

To first order in the image coupling, the energy damping rate g is proportional to Im b/(mω₀), with m the vibrating mass. For scattering H1, Im b = (2/(E8 + 1))·S1·H1/((S1 − 1)² + H1²), and deuteration gives g_D/g_H = MU·((S1 − 1)² + H1²)/((MU·S1 − 1)² + MU·H1²).
-/

open Real

namespace ImageFieldDampingOfASi

/-- For a medium with dielectric constant E8, the image factor b = (E8 − 1)/(E8 + 1) satisfies the continuity condition for the normal displacement, E8·(1 − b) = 1 + b. -/
theorem image_factor_satisfies_displacement_continuity (E8 : ℝ) (hE8 : 0 < E8) :
    E8 * (1 - (E8 - 1) / (E8 + 1)) = 1 + (E8 - 1) / (E8 + 1) := by
  field_simp
  ring

/-- In the damping ratio g_D/g_H, the numerator minus the denominator equals (MU − 1)·(1 − MU·S1²), which does not contain the scattering rate. -/
theorem deuteration_damping_ratio_numerator_sub_denominator (S1 H1 MU : ℝ) (hS1 : 0 < S1) (hH1 : 0 < H1) (hMU : 0 < MU) :
    MU * ((S1 - 1) ^ 2 + H1 ^ 2) - ((MU * S1 - 1) ^ 2 + MU * H1 ^ 2) = (MU - 1) * (1 - MU * S1 ^ 2) := by
  ring

/-- When the scattering parameter changes from H1 to H2 at fixed S1, Im b divided by 2·S1/(E8 + 1) changes by (H2 − H1)·((S1 − 1)² − H1·H2) over the product of the two resonance denominators. -/
theorem im_image_factor_difference_between_scattering_rates (S1 H1 H2 : ℝ) (hS1 : 0 < S1) (hH1 : 0 < H1) (hH2 : 0 < H2)
    (hne : (S1 - 1) ^ 2 + H2 ^ 2 ≠ 0) (hne1 : (S1 - 1) ^ 2 + H1 ^ 2 ≠ 0)
    (hne2 : ((S1 - 1) ^ 2 + H2 ^ 2) * ((S1 - 1) ^ 2 + H1 ^ 2) ≠ 0) :
    H2 / ((S1 - 1) ^ 2 + H2 ^ 2) - H1 / ((S1 - 1) ^ 2 + H1 ^ 2) = (H2 - H1) * ((S1 - 1) ^ 2 - H1 * H2) / (((S1 - 1) ^ 2 + H2 ^ 2) * ((S1 - 1) ^ 2 + H1 ^ 2)) := by
  field_simp
  ring

end ImageFieldDampingOfASi
